import Mathlib

/-!
# Etching dovetails and V-grooves in (001) InP: removed area and corner velocities

A (001) InP wafer is etched through long mask windows of width ws; ts is the etch time. The (001) floor recedes at the constant rate vs, the In-terminated {111}A walls have zero rate, and other orientations are assumed not to appear. In cross section, x is the distance from the window's centre line and z the depth. Windows along [1 1 0] give dovetails of area ws·vs·ts + (vs·ts)²/√2, with a floor corner at x = ws/2 + vs·ts/√2, z = vs·ts. Windows along [1 −1 0] give narrowing grooves with the corner at x = ws/2 − vs·ts/√2, z = vs·ts, until they close into a V. A plane advancing at rate R in the direction (sin th, cos th), at angle th from the depth axis, confines the cavity to x·sin th + z·cos th ≤ (ws/2)·sin th + R·ts (Wulff–Jaccodine construction).
-/

open Real

namespace EtchingDovetailsAndVGroovesIn

/-- The time derivative of the dovetail's cross-sectional area equals the floor rate vs times the floor width ws + √2·vs·ts. -/
theorem dovetail_area_rate_eq_floor_rate_mul_floor_width (ws vs ts : ℝ) (hws : 0 < ws) (hvs : 0 < vs) (hts : 0 < ts) :
    deriv (fun ts ↦ ws * vs * ts + (vs * ts) ^ 2 / √2) ts = vs * (ws + √2 * vs * ts) := by
  have hder : HasDerivAt (fun ts ↦ ws * vs * ts + (vs * ts) ^ 2 / √2) _ ts :=
    ((hasDerivAt_id' _).const_mul (ws * vs)).fun_add ((((hasDerivAt_id' _).const_mul vs).fun_pow 2).div_const (√2))
  rw [hder.deriv]
  grind

/-- The displacement of the dovetail's floor corner from the mask edge (x = ws/2, z = 0), projected on the direction of advance at angle th and divided by the etch time, equals vs·(cos th + sin th/√2). -/
theorem dovetail_corner_velocity_along_plane_normal (ws vs ts th : ℝ) (hws : 0 < ws) (hvs : 0 < vs) (hts : 0 < ts) (hth : 0 < th) :
    ((ws / 2 + vs * ts / √2) * sin th + vs * ts * cos th - ws * sin th / 2) / ts = vs * (cos th + sin th / √2) := by
  field_simp
  ring

/-- For the floor corner of the narrowing groove, at x = ws/2 − vs·ts/√2 and z = vs·ts, the displacement from the mask edge, projected on the direction of advance at angle th and divided by the etch time, equals vs·(cos th − sin th/√2). -/
theorem v_groove_corner_velocity_along_plane_normal (ws vs ts th : ℝ) (hws : 0 < ws) (hvs : 0 < vs) (hts : 0 < ts) (hth : 0 < th) :
    ((ws / 2 - vs * ts / √2) * sin th + vs * ts * cos th - ws * sin th / 2) / ts = vs * (cos th - sin th / √2) := by
  field_simp
  ring

end EtchingDovetailsAndVGroovesIn
